import Mathlib

/-!
# The Mg tail in GaN grown with a finite number of surface sites

Surface Mg on growing GaN is buried after Mg shut-off. Growth is planar, at constant temperature and rate; no Mg arrives or desorbs, and buried Mg stays put. So dσ/dz = −N, with z the thickness grown since shut-off, σ the surface Mg per area and N the buried concentration. The surface has σₛ sites per area and Mg coverage θ = σ/σₛ. Exchange equilibrium between surface and buried layer, both ideal mixtures, gives N/n = Kθ/(1−θ), with equilibrium constant K, n cation sites per volume and N ≪ n.

In the theorems, Ls is the length σₛ/(nK), the far tail's decay length; u = N·Ls/σₛ is the dimensionless buried concentration, and A is its value at shut-off. Thus u = θ/(1−θ) and Ls·dθ/dz = −u. The proportional model instead takes N = σ/Ls. The spacer is the thickness grown until N reaches a target.
-/

open Real

namespace TheMgTailInGanGrown

/-- For u > 0, the coverage θ = u/(1+u) satisfies the exchange isotherm θ/(1−θ) = u. -/
theorem coverage_satisfies_exchange_isotherm (u : ℝ) (hu : 0 < u) (hne : 1 - u / (1 + u) ≠ 0) :
    u / (1 + u) / (1 - u / (1 + u)) = u := by
  field_simp
  ring

/-- For u > 0 and coverage θ = u/(1+u), the quotient −u/(dθ/du), which is Ls·du/dz by the Mg balance, equals −u(1+u)². -/
theorem concentration_slope_from_mg_balance (u : ℝ) (hu : 0 < u) (hne : deriv (fun u ↦ u / (1 + u)) u ≠ 0) :
    (-u) / deriv (fun u ↦ u / (1 + u)) u = (-u) * (1 + u) ^ 2 := by
  have hder : HasDerivAt (fun u ↦ u / (1 + u)) _ u :=
    (hasDerivAt_id' _).fun_div ((hasDerivAt_id' _).const_add 1) (by positivity)
  rw [hder.deriv]
  field_simp
  ring

/-- For u > 0, the finite-site integrand 1/(u(1+u)²) for the spacer in units of Ls, minus the proportional model's integrand 1/u, equals −(2+u)/(1+u)². -/
theorem finite_site_minus_proportional_spacer_integrand (u : ℝ) (hu : 0 < u) :
    1 / (u * (1 + u) ^ 2) - 1 / u = (-(2 + u)) / (1 + u) ^ 2 := by
  field_simp
  ring

/-- For u > 0, the first-order value 2 of the integrand for the spacer shortening, minus the full integrand (2+u)/(1+u)², equals u(3+2u)/(1+u)². -/
theorem first_order_minus_full_shortening_integrand (u : ℝ) (hu : 0 < u) :
    2 - (2 + u) / (1 + u) ^ 2 = u * (3 + 2 * u) / (1 + u) ^ 2 := by
  field_simp
  ring

/-- For positive u, A and Ls, take the finite-site profile z(u) = Ls·[ln(A/u) − ln((1+A)/(1+u)) − (A−u)/((1+A)(1+u))]. Its local decay length −u·dz/du equals Ls/(1+u)². -/
theorem local_decay_length_of_finite_site_profile (u Ls A : ℝ) (hu : 0 < u) (hLs : 0 < Ls) (hA : 0 < A) :
    (-u) * deriv (fun u ↦ Ls * (log (A / u) - log ((1 + A) / (1 + u)) - (A - u) / ((1 + A) * (1 + u)))) u = Ls / (1 + u) ^ 2 := by
  have hder : HasDerivAt (fun u ↦ Ls * (log (A / u) - log ((1 + A) / (1 + u)) - (A - u) / ((1 + A) * (1 + u)))) _ u :=
    (((((hasDerivAt_const _ A).fun_div (hasDerivAt_id' _) (by positivity)).log (by positivity)).fun_sub (((hasDerivAt_const _ (1 + A)).fun_div ((hasDerivAt_id' _).const_add 1) (by positivity)).log (by positivity))).fun_sub (((hasDerivAt_id' _).const_sub A).fun_div (((hasDerivAt_id' _).const_add 1).const_mul (1 + A)) (by positivity))).const_mul Ls
  rw [hder.deriv]
  field_simp
  ring

end TheMgTailInGanGrown
